import Mathlib

/-!
# Feenberg stationarity for spin-component scaling factors

In Møller–Plesset theory for a closed-shell Hartree–Fock reference with energy E_HF, divide the zeroth-order excitation energies of opposite-spin and same-spin double excitations by factors c_os and c_ss. The correlation energy through third order becomes W = 2(c_os·eo + c_ss·es) + c_os²·a11 + 2·c_os·c_ss·a12 + c_ss²·a22. Feenberg's condition makes W stationary in the factors.

Here eo and es are the unscaled opposite-spin and same-spin second-order energies. With ψ_os and ψ_ss the corresponding parts of the unscaled first-order wavefunction and H the Hamiltonian, a11 = ⟨ψ_os|H − E_HF|ψ_os⟩, a22 = ⟨ψ_ss|H − E_HF|ψ_ss⟩ and a12 = ⟨ψ_os|H − E_HF|ψ_ss⟩. The differentiation variable cs is c_ss.

If both factors equal z, then W = 2·z·p2 + z²·(p3 − p2), where p2 and p3 are the unscaled second-order and third-order energy corrections. These expressions for W are taken as premises.
-/

open Real

namespace FeenbergStationarityForSpinComponentScaling

/-- Let a11, a22 and a12 be positive and det A = a11·a22 − a12² nonzero. With c_os fixed at (a12·es − a22·eo)/det A, the derivative of the quadratic part of W with respect to the same-spin factor, taken at cs = (a12·eo − a11·es)/det A, equals −2·es. -/
theorem quadratic_term_slope_in_same_spin_factor (a11 a22 a12 eo es : ℝ) (ha11 : 0 < a11) (ha22 : 0 < a22) (ha12 : 0 < a12)
    (hne : a11 * a22 - a12 ^ 2 ≠ 0) :
    deriv (fun cs ↦ ((a12 * es - a22 * eo) / (a11 * a22 - a12 ^ 2)) ^ 2 * a11 + 2 * ((a12 * es - a22 * eo) / (a11 * a22 - a12 ^ 2)) * cs * a12 + cs ^ 2 * a22) ((a12 * eo - a11 * es) / (a11 * a22 - a12 ^ 2)) = (-2) * es := by
  have hder : HasDerivAt (fun cs ↦ ((a12 * es - a22 * eo) / (a11 * a22 - a12 ^ 2)) ^ 2 * a11 + 2 * ((a12 * es - a22 * eo) / (a11 * a22 - a12 ^ 2)) * cs * a12 + cs ^ 2 * a22) _ ((a12 * eo - a11 * es) / (a11 * a22 - a12 ^ 2)) :=
    ((((hasDerivAt_id' _).const_mul (2 * ((a12 * es - a22 * eo) / (a11 * a22 - a12 ^ 2)))).mul_const a12).const_add (((a12 * es - a22 * eo) / (a11 * a22 - a12 ^ 2)) ^ 2 * a11)).fun_add (((hasDerivAt_id' _).fun_pow 2).mul_const a22)
  rw [hder.deriv]
  grind

/-- For p2 ≠ p3, the derivative of the quadratic part z²·(p3 − p2) of W with respect to the common factor z equals −2·p2 at the Feenberg factor z = p2/(p2 − p3). -/
theorem quadratic_term_slope_at_common_feenberg_factor (p2 p3 : ℝ) (hne : p2 - p3 ≠ 0) :
    deriv (fun z ↦ z ^ 2 * (p3 - p2)) (p2 / (p2 - p3)) = (-2) * p2 := by
  have hder : HasDerivAt (fun z ↦ z ^ 2 * (p3 - p2)) _ (p2 / (p2 - p3)) :=
    ((hasDerivAt_id' _).fun_pow 2).mul_const (p3 - p2)
  rw [hder.deriv]
  grind

/-- For p2 ≠ p3, the correlation energy through third order, 2·z·p2 + z²·(p3 − p2), equals p2²/(p2 − p3) at the Feenberg factor z = p2/(p2 − p3). -/
theorem energy_at_common_feenberg_factor (p2 p3 : ℝ) (hne : p2 - p3 ≠ 0) :
    2 * (p2 / (p2 - p3)) * p2 + (p2 / (p2 - p3)) ^ 2 * (p3 - p2) = p2 ^ 2 / (p2 - p3) := by
  field_simp
  ring

end FeenbergStationarityForSpinComponentScaling
